import Mathlib

/-!
# Crossover from atomic to molecular oxidation of silicon

A planar oxide grows on silicon from O atoms and O₂ molecules acting independently, with steady-state fluxes. The atom flux, JJ at the surface, decays exponentially with depth xx, with attenuation length LL. At oxide thickness xx, the atomic growth rate is rz·exp(−xx/LL) and the molecular (Deal–Grove) rate is BB/(2·xx+AA), where rz = JJ/(2·NN), AA = 2·DD·(1/kk+1/hh) and BB = 2·DD·Cst/NN. NN counts SiO₂ units per volume. For O₂, DD is the diffusivity, kk the interface reaction coefficient, hh the surface transfer coefficient and Cst the equilibrium concentration in the oxide. The dimensionless quantities are rr = rz·AA/BB, aa = AA/(2·LL), xi = xx/LL and uu = aa+xi. The atomic-to-molecular rate ratio is Q = rr·(1+xi/aa)·exp(−xi). The crossover Q = 1 means uu·exp(−uu) = z, with z = aa·exp(−aa)/rr. All variables are positive.
-/

open Real

namespace CrossoverFromAtomicToMolecularOxidation

/-- The derivative of the atom flux JJ·exp(−xx/LL) with respect to the depth xx is minus the flux divided by the attenuation length LL. -/
theorem atom_flux_depth_derivative (xx LL JJ : ℝ) (hxx : 0 < xx) (hLL : 0 < LL) (hJJ : 0 < JJ) :
    deriv (fun xx ↦ JJ * exp ((-xx) / LL)) xx = (-JJ) * exp ((-xx) / LL) / LL := by
  have hder : HasDerivAt (fun xx ↦ JJ * exp ((-xx) / LL)) _ xx :=
    ((hasDerivAt_id' _).fun_neg.div_const LL).exp.const_mul JJ
  rw [hder.deriv]
  ring

/-- The ratio rz·AA/BB of the initial atomic and molecular rates, written with the fluxes and transport coefficients, equals JJ/(2·Cst)·(1/kk + 1/hh). The diffusivity DD and the density NN cancel. -/
theorem initial_rate_ratio_from_transport_coefficients (DD kk hh Cst NN JJ : ℝ) (hDD : 0 < DD) (hkk : 0 < kk) (hhh : 0 < hh) (hCst : 0 < Cst)
    (hNN : 0 < NN) (hJJ : 0 < JJ) :
    JJ / (2 * NN) * (2 * DD * (1 / kk + 1 / hh)) / (2 * DD * Cst / NN) = JJ / (2 * Cst) * (1 / kk + 1 / hh) := by
  field_simp

/-- At oxide thickness xx, the atomic rate divided by the molecular rate equals rr·(1 + xi/aa)·exp(−xi), with rr = rz·AA/BB, xi = xx/LL and aa = AA/(2·LL). -/
theorem rate_ratio_in_dimensionless_form (xx LL AA BB rz : ℝ) (hxx : 0 < xx) (hLL : 0 < LL) (hAA : 0 < AA) (hBB : 0 < BB)
    (hrz : 0 < rz) :
    rz * exp ((-xx) / LL) / (BB / (2 * xx + AA)) = rz * AA / BB * (1 + xx / LL / (AA / (2 * LL))) * exp (-(xx / LL)) := by
  field_simp
  ring

/-- The logarithm of the rate ratio, ln rr + ln(1 + xi/aa) − xi, has the derivative 1/(aa + xi) − 1 with respect to the reduced thickness xi. -/
theorem log_rate_ratio_derivative (xi aa rr : ℝ) (hxi : 0 < xi) (haa : 0 < aa) (hrr : 0 < rr) :
    deriv (fun xi ↦ log rr + log (1 + xi / aa) - xi) xi = 1 / (aa + xi) - 1 := by
  have hder : HasDerivAt (fun xi ↦ log rr + log (1 + xi / aa) - xi) _ xi :=
    (((((hasDerivAt_id' _).div_const aa).const_add 1).log (by positivity)).const_add (log rr)).fun_sub (hasDerivAt_id' _)
  rw [hder.deriv]
  field_simp

/-- With xi = uu − aa, the rate ratio Q equals (rr/aa)·exp(aa)·uu·exp(−uu). -/
theorem rate_ratio_in_shifted_thickness (aa rr uu : ℝ) (haa : 0 < aa) (hrr : 0 < rr) (huu : 0 < uu) :
    rr * (1 + (uu - aa) / aa) * exp (-(uu - aa)) = rr / aa * exp aa * uu * exp (-uu) := by
  simp only [Real.exp_add, Real.exp_sub, Real.exp_neg]
  field_simp
  ring

/-- The constant z = aa·exp(−aa)/rr of the crossover condition equals BB/(2·rz·LL)·exp(−AA/(2·LL)). -/
theorem crossover_constant_from_rate_parameters (LL AA BB rz : ℝ) (hLL : 0 < LL) (hAA : 0 < AA) (hBB : 0 < BB) (hrz : 0 < rz) :
    AA / (2 * LL) * exp (-(AA / (2 * LL))) / (rz * AA / BB) = BB / (2 * rz * LL) * exp ((-AA) / (2 * LL)) := by
  field_simp

/-- The left side of the crossover condition, uu·exp(−uu), has the derivative (1 − uu)·exp(−uu) with respect to uu. -/
theorem crossover_function_derivative (uu : ℝ) (huu : 0 < uu) :
    deriv (fun uu ↦ uu * exp (-uu)) uu = (1 - uu) * exp (-uu) := by
  have hder : HasDerivAt (fun uu ↦ uu * exp (-uu)) _ uu :=
    (hasDerivAt_id' _).fun_mul (hasDerivAt_id' _).fun_neg.exp
  rw [hder.deriv]
  ring

/-- At xi = 1 − aa, the expression for the rate ratio Q takes the value rr/(aa·exp(1 − aa)). -/
theorem rate_ratio_at_xi_eq_one_sub_aa (aa rr : ℝ) (haa : 0 < aa) (hrr : 0 < rr) :
    rr * (1 + (1 - aa) / aa) * exp (-(1 - aa)) = rr / (aa * exp (1 - aa)) := by
  simp only [Real.exp_add, Real.exp_sub, Real.exp_neg]
  field_simp
  ring

end CrossoverFromAtomicToMolecularOxidation
